import Mathlib

/-!
# Field and capacitance of a Si:Ga blocked-impurity-band detector

A cold, dark silicon detector has an undoped blocking layer of thickness b and an active layer doped with gallium acceptors and fewer compensating donors. The bias V > 0 is the potential of the contact on the active layer minus that of the contact on the blocking layer. It depletes part of the active layer, from the interface up to a sharp edge, and leaves the charge of the donors there. The rest of the active layer is neutral and field-free, and the blocking layer has no space charge. Free carriers are neglected, the state is steady without current, and built-in potentials are zero.

The position x is measured from the interface into the active layer. The depletion width is w, or wf where it is given by the bias as √(b² + 2V/g) − b. The constant g is qN/ε, with the elementary charge q, the uniform donor density N and the permittivity ε of both layers.
-/

open Real

namespace FieldAndCapacitanceOfASi

/-- The field −g(w − x) of the depleted region has the derivative g with respect to the position x, as Gauss's law requires for the charge density of the donors. -/
theorem deriv_depletion_field_eq_charge_density_div_permittivity (x w g : ℝ) (hw : 0 < w) (hg : 0 < g) :
    deriv (fun x ↦ (-g) * (w - x)) x = g := by
  have hder : HasDerivAt (fun x ↦ (-g) * (w - x)) _ x :=
    ((hasDerivAt_id' _).const_sub w).const_mul (-g)
  rw [hder.deriv]
  ring

/-- The derivative of the depleted region's charge per area with respect to the bias V, divided by the permittivity, is 1/(b + wf). This is the capacitance per area of a parallel-plate capacitor with plate separation b + wf, divided by the permittivity. -/
theorem capacitance_div_permittivity_eq_inv_blocking_add_depletion_width (b V g wf : ℝ) (hb : 0 < b) (hV : 0 < V) (hg : 0 < g) (hne : b + wf ≠ 0)
    (ewf : wf = √(b ^ 2 + 2 * V / g) - b) :
    deriv (fun V ↦ g * (√(b ^ 2 + 2 * V / g) - b)) V = 1 / (b + wf) := by
  subst ewf
  have hder : HasDerivAt (fun V ↦ g * (√(b ^ 2 + 2 * V / g) - b)) _ V :=
    ((((((hasDerivAt_id' _).const_mul 2).div_const g).const_add (b ^ 2)).sqrt (by positivity)).sub_const b).const_mul g
  rw [hder.deriv]
  grind

end FieldAndCapacitanceOfASi
